import Mathlib

/-!
# Singly positive vacancies in silicon and their effective correlation energy

Isolated vacancies in a silicon crystal take the charge states V⁺⁺, V⁺ and V⁰, in equilibrium with a reservoir of fixed temperature and Fermi level. The energies e0, e1 and e2 are those of the crystal with one relaxed vacancy holding 0, 1 and 2 electrons more than V⁺⁺, and m is the Fermi level. The effective correlation energy e0 + e2 − 2·e1 is called u in the first theorem and uu in the second. There, th is the temperature, kk the Boltzmann constant, and bb the largest fraction of V⁺ that any Fermi level allows. The factor A is 2√(g₀g₂)/g₁, where gₙ counts the configurations with n added electrons. Energies and configuration numbers do not depend on temperature.
-/

open Real

namespace SinglyPositiveVacanciesInSiliconAnd

/-- With the Fermi level subtracted once per added electron, the mean of the energies of V⁺⁺ and V⁰ equals the energy of V⁺ plus half the effective correlation energy. -/
theorem mean_energy_of_competing_charge_states (e0 e1 e2 m u : ℝ) (he0 : 0 < e0) (he1 : 0 < e1) (he2 : 0 < e2) (hm : 0 < m)
    (eu : u = e0 + e2 - 2 * e1) :
    (e0 + (e2 - 2 * m)) / 2 = e1 - m + u / 2 := by
  subst eu
  ring

/-- The derivative of the maximum V⁺ fraction bb with respect to temperature is −bb·(1 − bb)·uu/(2·kk·th²). -/
theorem temperature_derivative_of_maximum_fraction (A kk th uu bb : ℝ) (hA : 0 < A) (hkk : 0 < kk) (hth : 0 < th)
    (ebb : bb = 1 / (1 + A * exp ((-uu) / (2 * kk * th)))) :
    deriv (fun th ↦ 1 / (1 + A * exp ((-uu) / (2 * kk * th)))) th = (-bb) * (1 - bb) * uu / (2 * kk * th ^ 2) := by
  subst ebb
  have hder : HasDerivAt (fun th ↦ 1 / (1 + A * exp ((-uu) / (2 * kk * th)))) _ th :=
    (hasDerivAt_const _ 1).fun_div ((((hasDerivAt_const _ (-uu)).fun_div ((hasDerivAt_id' _).const_mul (2 * kk)) (by positivity)).exp.const_mul A).const_add 1) (by positivity)
  rw [hder.deriv]
  field_simp
  ring

end SinglyPositiveVacanciesInSiliconAnd
